import Mathlib

/-!
# Transmission of work-function ripples through a gate oxide

A metal gate with work-function patches lies on an oxide of thickness t over a depleted p-type semiconductor with depletion width w. The oxide is free of charge, there is no interface or inversion charge, and the acceptor density is uniform. To first order, a potential ripple of lateral wavevector k obeys Laplace's equation in both layers and vanishes at the depletion edge. The ratio of the ripple at the semiconductor surface to that at the gate face of the oxide is then T = 1/(cosh kt + r coth(kw) sinh kt).

In the theorems, q is kt, p is kw, r is the permittivity of the semiconductor divided by that of the oxide, and y is e^(−2kw), so that coth kw = (1 + y)/(1 − y).
-/

open Real

namespace TransmissionOfWorkFunctionRipplesThrough

/-- At fixed kw, the derivative of the ripple transmission T with respect to kt, taken at kt = 0, is −r coth(kw). -/
theorem deriv_ripple_transmission_at_zero_oxide_thickness (p r : ℝ) (hp : 0 < p) (hr : 0 < r) (hne : cosh 0 + r * sinh 0 / tanh p ≠ 0) :
    deriv (fun q ↦ 1 / (cosh q + r * sinh q / tanh p)) 0 = (-r) / tanh p := by
  have hder : HasDerivAt (fun q ↦ 1 / (cosh q + r * sinh q / tanh p)) _ 0 :=
    (hasDerivAt_const _ 1).fun_div ((hasDerivAt_id' _).cosh.fun_add (((hasDerivAt_id' _).sinh.const_mul r).div_const (tanh p))) (by positivity)
  rw [hder.deriv]
  simp
  ring

/-- At fixed kt, the derivative of the ripple transmission T with respect to y = e^(−2kw), taken at y = 0 (the limit of a wide depletion layer), is −2r sinh(kt)/(cosh kt + r sinh kt)². -/
theorem deriv_ripple_transmission_at_infinite_depletion_width (q r : ℝ) (hq : 0 < q) (hr : 0 < r) (hne : cosh q + r * sinh q * (1 + 0) / (1 - 0) ≠ 0) :
    deriv (fun y ↦ 1 / (cosh q + r * sinh q * (1 + y) / (1 - y))) 0 = (-2) * r * sinh q / (cosh q + r * sinh q) ^ 2 := by
  have hder : HasDerivAt (fun y ↦ 1 / (cosh q + r * sinh q * (1 + y) / (1 - y))) _ 0 :=
    (hasDerivAt_const _ 1).fun_div (((((hasDerivAt_id' _).const_add 1).const_mul (r * sinh q)).fun_div ((hasDerivAt_id' _).const_sub 1) (by positivity)).const_add (cosh q)) (by positivity)
  rw [hder.deriv]
  ring

end TransmissionOfWorkFunctionRipplesThrough
